import Mathlib

/-!
# {111} slip planes crossing a diamond-structure wafer: two identities

A wafer of a diamond-structure crystal, such as silicon, has thickness h and unit normal N. Slip is assumed to occur on flat {111} planes. Vectors are written in axes along the cube edges.

In the first theorem x, y, z are the components of N, and m₁ = (1, 1, 1) and m₂ = (−1, −1, 1) are unnormalised normals of two slip planes.

In the second theorem the wafer has (001) faces. A straight line in the slip plane with normal m₂ joins the back face to the front face and advances by λ along the trace direction (1, −1, 0)/√2, the direction in which the plane cuts a face. The symbol lam is the ratio λ/h, so the line spans the vector l = h (1/2 + lam/√2, 1/2 − lam/√2, 1).
-/

open Real

namespace SlipPlanesCrossingADiamondStructure

/-- For the slip-plane normals m₁ = (1, 1, 1) and m₂ = (−1, −1, 1) and any vector N = (x, y, z), (m₁·N)² + (m₂·N)² = 2|N|² + 4xy. -/
theorem sum_sq_slip_normal_pair_dot_wafer_normal (x y z : ℝ) :
    (x + y + z) ^ 2 + ((-x) - y + z) ^ 2 = 2 * (x ^ 2 + y ^ 2 + z ^ 2) + 4 * x * y := by
  ring

/-- The squared components of l/h, for a line in the slip plane that joins the two faces of a (001) wafer, add up to 3/2 + lam². This is the line's squared true length in units of h². -/
theorem sq_length_of_line_crossing_001_wafer_in_slip_plane (lam : ℝ) :
    (1 / 2 + lam / √2) ^ 2 + (1 / 2 - lam / √2) ^ 2 + 1 = 3 / 2 + lam ^ 2 := by
  grind

end SlipPlanesCrossingADiamondStructure
